import Mathlib

/-!
# Mean-square radius and critical power of a self-focusing Gaussian beam

A monochromatic, linearly polarised paraxial beam travels through a lossless medium with refractive index m0 + m2·I, where I is the intensity, m0 the linear index and m2 > 0 the nonlinear index. Terms in (m2·I)² are neglected. The vacuum wavelength is la, the wavenumber in the medium is k = 2π·m0/la, and the nonlinear coefficient is g = k·(2π/la)·m2.

The input at z = 0 is a collimated Gaussian beam of power P. Its intensity has fallen by the factor e² at the radius w, and z is the propagation distance. With the field A normalised to |A|² = I, Hg is the beam's Hamiltonian ∫|∇A|² − g∫|A|⁴, taken over the transverse plane with the transverse gradient ∇. The mean-square radius follows the law w²/2 + Hg·z²/(k²·P) for as long as the solution exists.
-/

open Real

namespace MeanSquareRadiusAndCriticalPower

/-- With the Hamiltonian of the collimated Gaussian beam inserted, the mean-square radius at distance z equals its input value w²/2 times 1 + (z/z_R)²·(1 − g·P/(2π)). Here z_R = k·w²/2 is the Rayleigh length in the medium. -/
theorem gaussian_mean_square_radius_in_rayleigh_form (w P z k g Hg : ℝ) (hw : 0 < w) (hP : 0 < P) (hz : 0 < z) (hk : 0 < k) (hg : 0 < g)
    (eHg : Hg = 2 * P / w ^ 2 * (1 - g * P / (2 * π))) :
    w ^ 2 / 2 + Hg * z ^ 2 / (k ^ 2 * P) = w ^ 2 / 2 * (1 + (2 * z / (k * w ^ 2)) ^ 2 * (1 - g * P / (2 * π))) := by
  subst eHg
  field_simp

/-- The power 2π/g, at which the Hamiltonian of the collimated Gaussian beam changes sign, equals la²/(2π·m0·m2). -/
theorem gaussian_critical_power_from_wavelength_and_indices (la m0 m2 : ℝ) (hla : 0 < la) (hm0 : 0 < m0) (hm2 : 0 < m2) :
    2 * π / (2 * π * m0 / la * (2 * π / la) * m2) = la ^ 2 / (2 * π * m0 * m2) := by
  field_simp

end MeanSquareRadiusAndCriticalPower
